import Mathlib

/-!
# TM to TE ratio of a shallow oxide grating as a function of its fill

Light falls at normal incidence on a grating of straight oxide lines with air gaps on a smooth substrate. The electric field points along the lines (TE) or across them (TM). With pitch ≪ line height ≪ wavelength, the grating is modelled as a thin homogeneous layer. The fill f is the linewidth divided by the pitch, and ep is the real relative permittivity of the lines. The layer's effective relative permittivities, taken as premises, are eTE = f·ep + 1 − f for TE and eTM = 1/(f/ep + 1 − f) for TM. To leading order in height, the layer changes the substrate's reflection coefficient in proportion to the height times the excess permittivity over air, eTE − 1 or eTM − 1, with the same factor for both polarisations. To this order, (eTM − 1)/(eTE − 1) is the TM to TE ratio of the reflection changes.
-/

open Real

namespace TmToTeRatioOfA

/-- For positive fill f, positive line permittivity ep and nonzero denominators, the layer's excess permittivity over air in TM divided by that in TE equals 1/(f + (1 − f)·ep). -/
theorem tm_to_te_excess_permittivity_ratio (f ep eTE eTM : ℝ) (hf : 0 < f) (hep : 0 < ep) (hne : f / ep + 1 - f ≠ 0)
    (hne1 : eTE - 1 ≠ 0) (hne2 : f + (1 - f) * ep ≠ 0) (eeTE : eTE = f * ep + 1 - f)
    (eeTM : eTM = 1 / (f / ep + 1 - f)) :
    (eTM - 1) / (eTE - 1) = 1 / (f + (1 - f) * ep) := by
  subst eeTM eeTE
  grind

/-- For positive f and ep and a nonzero denominator, the derivative of the TM to TE ratio 1/(f + (1 − f)·ep) with respect to the fill f, at fixed ep, is (ep − 1)/(f + (1 − f)·ep)². -/
theorem deriv_tm_to_te_ratio_wrt_fill (f ep : ℝ) (hf : 0 < f) (hep : 0 < ep) (hne : f + (1 - f) * ep ≠ 0)
    (hne1 : (f + (1 - f) * ep) ^ 2 ≠ 0) :
    deriv (fun f ↦ 1 / (f + (1 - f) * ep)) f = (ep - 1) / (f + (1 - f) * ep) ^ 2 := by
  have hder : HasDerivAt (fun f ↦ 1 / (f + (1 - f) * ep)) _ f :=
    (hasDerivAt_const _ 1).fun_div ((hasDerivAt_id' _).fun_add (((hasDerivAt_id' _).const_sub 1).mul_const ep)) hne
  rw [hder.deriv]
  ring

end TmToTeRatioOfA
